import Mathlib

/-!
# Finger pairs and bandwidth of a surface-wave transducer

A uniform interdigital transducer on a piezoelectric substrate has w finger pairs, with w treated as a continuous variable. Each pair has capacitance C. The crossed-field model gives the radiation conductance (4K/π)·2πf·C·w² at the centre frequency f, where K is the coupling coefficient usually written K². A lossless parallel inductor cancels the capacitive susceptance at f. The electrical Q is this susceptance divided by the radiation conductance, and the fractional electrical bandwidth is its inverse. The acoustic Q is w.

A contact pad adds a fixed parallel capacitance, q times that of one pair. The electrical bandwidth is then proportional to w²/(w + q). The electrical and acoustic Q are equal when w³ = u²(w + q), where u = √(π/(4K)) is the value of w at which they are equal without the pad.
-/

open Real

namespace FingerPairsAndBandwidthOfA

/-- Without a pad, the ratio of capacitive susceptance to radiation conductance at the centre frequency is π/(4Kw). -/
theorem electrical_q_without_pad (f C K w : ℝ) (hf : 0 < f) (hC : 0 < C) (hK : 0 < K) (hw : 0 < w) :
    2 * π * f * w * C / (4 * K / π * 2 * π * f * C * w ^ 2) = π / (4 * K * w) := by
  field_simp

/-- The factor w²/(w + q) in the electrical bandwidth with a pad has the derivative w(w + 2q)/(w + q)² with respect to the number of finger pairs. -/
theorem deriv_electrical_bandwidth_factor_with_pad (w q : ℝ) (hw : 0 < w) (hq : 0 < q) :
    deriv (fun w ↦ w ^ 2 / (w + q)) w = w * (w + 2 * q) / (w + q) ^ 2 := by
  have hder : HasDerivAt (fun w ↦ w ^ 2 / (w + q)) _ w :=
    ((hasDerivAt_id' _).fun_pow 2).fun_div ((hasDerivAt_id' _).add_const q) (by positivity)
  rw [hder.deriv]
  ring

/-- At u + q/2 finger pairs, the left side of the condition for equal electrical and acoustic Q minus its right side is 3uq²/4 + q³/8. -/
theorem q_matching_difference_at_half_pad_shift (q u : ℝ) (hq : 0 < q) (hu : 0 < u) :
    (u + q / 2) ^ 3 - u ^ 2 * (u + q / 2 + q) = 3 * u * q ^ 2 / 4 + q ^ 3 / 8 := by
  ring

end FingerPairsAndBandwidthOfA
